import Mathlib

/-!
# Length errors and background loss in an electro-absorption modulator

In an electro-absorption modulator of length L, one guided mode travels without reflection, with uniform, power-independent power absorption coefficients a₀ (on-state) and a₁ (off-state), 0 < a₀ < a₁. Their ratio is r = a₁/a₀. The modulation amplitude, proportional to exp(−a₀L) − exp(−a₁L), is largest at L* = ln r/(a₁ − a₀). The symbol u is the dimensionless length error a₀(L − L*). The amplitude relative to its maximum is then g(u) = (r·exp(−u) − exp(−r·u))/(r − 1), which is taken as given.

With background loss, a₀ = p + w and a₁ = q + w. Here p and q are the quantum wells' contributions to the modal absorption in the on-state and off-state (material absorption times the modal-to-material ratio), and w is the background loss per length common to both states.
-/

open Real

namespace LengthErrorsAndBackgroundLossIn

/-- The relative amplitudes of a section that is too long and one that is too short by the same dimensionless length error u differ by g(u) − g(−u) = 2(sinh(r·u) − r·sinh u)/(r − 1). -/
theorem amplitude_difference_for_opposite_length_errors (u r : ℝ) (hu : 0 < u) (hr : 0 < r) (hne : r - 1 ≠ 0) :
    (r * exp (-u) - exp ((-r) * u)) / (r - 1) - (r * exp u - exp (r * u)) / (r - 1) = 2 * (sinh (r * u) - r * sinh u) / (r - 1) := by
  simp only [Real.sinh_eq, Real.cosh_eq, Real.tanh_eq_sinh_div_cosh]
  field_simp
  ring

/-- At fixed quantum-well contributions p and q, the derivative of the absorption ratio (q + w)/(p + w) with respect to the background loss w is −(q − p)/(p + w)². -/
theorem deriv_absorption_ratio_wrt_background_loss (p q w : ℝ) (hp : 0 < p) (hq : 0 < q) (hw : 0 < w) :
    deriv (fun w ↦ (q + w) / (p + w)) w = (-(q - p)) / (p + w) ^ 2 := by
  have hder : HasDerivAt (fun w ↦ (q + w) / (p + w)) _ w :=
    ((hasDerivAt_id' _).const_add q).fun_div ((hasDerivAt_id' _).const_add p) (by positivity)
  rw [hder.deriv]
  ring

end LengthErrorsAndBackgroundLossIn
